import Mathlib

/-!
# Inelastic cotunnelling through a Coulomb-blockaded island: occupation factors and bias dependence

Inelastic cotunnelling carries charge through a blockaded metallic island by two weak tunnel transfers. Leads and island have Fermi distributions at temperature T. W = eV (bias V) and k_BT lie far below the charging energies; th = 2πk_BT.

The first two theorems measure energies in units of k_BT: u is the emptied state's energy, x and y are the transfers' pair energies (filled minus emptied), f(u) = 1/(exp(u)+1), b(x) = 1/(exp(x)−1), and P(x) = x/(1−exp(−x)) is a transfer's weight.

D is the forward minus backward two-transfer weight. Its moments are taken over half the difference of the pair energies, at fixed sum W; the zeroth is J = W(W²+th²)/6. In the third theorem, x is the Bose function's energy argument.

In the last, x is V and y is V* = 2πk_BT/e. The current is I = G₀V[1+(V/V*)²], with zero-bias conductance G₀.
-/

open Real

namespace InelasticCotunnellingThroughACoulombBlockaded

/-- For a positive pair energy x, the occupation factor f(u)[1 − f(u+x)] of a transfer equals [1 + b(x)][f(u) − f(u+x)]. -/
theorem transfer_occupation_eq_bose_factor_mul_fermi_difference (x u : ℝ) (hx : 0 < x) (hne : exp x - 1 ≠ 0) :
    1 / (exp u + 1) * (1 - 1 / (exp (u + x) + 1)) = (1 + 1 / (exp x - 1)) * (1 / (exp u + 1) - 1 / (exp (u + x) + 1)) := by
  simp only [Real.exp_add, Real.exp_sub, Real.exp_neg]
  field_simp
  ring

/-- For positive pair energies x and y, the forward weight P(x)P(y) minus the backward weight P(−x)P(−y) equals xy[1 + b(x) + b(y)]. -/
theorem forward_minus_backward_cotunnelling_weight (x y : ℝ) (hx : 0 < x) (hy : 0 < y) (hne : 1 - exp (-x) ≠ 0) (hne1 : 1 - exp (-y) ≠ 0)
    (hne2 : exp x - 1 ≠ 0) (hne3 : exp y - 1 ≠ 0) :
    x / (1 - exp (-x)) * (y / (1 - exp (-y))) - x / (exp x - 1) * (y / (exp y - 1)) = x * y * (1 + 1 / (exp x - 1) + 1 / (exp y - 1)) := by
  simp only [Real.exp_add, Real.exp_sub, Real.exp_neg]
  field_simp
  ring

/-- For positive x and W, the two shifted polynomials in the thermal part of the second moment of D, (x + W/2)²x(x + W) and (x − W/2)²x(x − W), differ by 4Wx³ + W³x/2. -/
theorem second_moment_thermal_polynomial_simplifies (x W : ℝ) (hx : 0 < x) (hW : 0 < W) :
    (x + W / 2) ^ 2 * x * (x + W) - (x - W / 2) ^ 2 * x * (x - W) = 4 * W * x ^ 3 + W ^ 3 * x / 2 := by
  ring

/-- For positive W and th, the expression W⁵/120 + W³th²/24 + W·th⁴/30 for the second moment of D factorises as J(W² + 4th²)/20. -/
theorem second_moment_polynomial_factorises (W th : ℝ) (hW : 0 < W) (hth : 0 < th) :
    W ^ 5 / 120 + W ^ 3 * th ^ 2 / 24 + W * th ^ 4 / 30 = W * (W ^ 2 + th ^ 2) / 6 * (W ^ 2 + 4 * th ^ 2) / 20 := by
  ring

/-- For positive V and V*, the derivative of I/G₀ = V[1 + (V/V*)²] with respect to the bias V is 1 + 3(V/V*)². -/
theorem normalised_differential_conductance_is_parabolic (x y : ℝ) (hx : 0 < x) (hy : 0 < y) :
    deriv (fun x ↦ x * (1 + (x / y) ^ 2)) x = 1 + 3 * (x / y) ^ 2 := by
  have hder : HasDerivAt (fun x ↦ x * (1 + (x / y) ^ 2)) _ x :=
    (hasDerivAt_id' _).fun_mul ((((hasDerivAt_id' _).div_const y).fun_pow 2).const_add 1)
  rw [hder.deriv]
  ring

end InelasticCotunnellingThroughACoulombBlockaded
